import Mathlib

/-!
# Continuous-wave decoupling of a proton–carbon pair: algebraic steps

A proton I, dipolar-coupled to a carbon-13 spin S, is irradiated continuously. Without relaxation or scalar coupling, the rotating-frame Hamiltonian (ħ = 1) is H = ω₁Ix + σIz + 2d·IzSz, with proton offset σ. For Sz = ±1/2 the proton sees ω₁Ix + βIz, where β = σ ± d. In a static pair, the outer carbon lines have total weight sin²(χ/2), χ being the angle between the two proton precession axes. Under sample spinning β is periodic, and the proton amplitudes a, c in the Ix eigenstates +1/2, −1/2 obey i·da/dt = (ω₁a + βc)/2 and i·dc/dt = (−ω₁c + βa)/2.

In the theorems, w is the nutation frequency ω₁, dp the dipolar coefficient d, wr the angular spinning rate, bb is β, and aa and cc stand for a and c. All are taken as positive reals.
-/

open Real

namespace ContinuousWaveDecouplingOfAProton

/-- For a static pair with σ = 0, where cos χ = (ω₁² − d²)/(ω₁² + d²), the total weight (1 − cos χ)/2 of the outer lines equals d²/(ω₁² + d²). -/
theorem outer_line_weight_on_resonance (w dp : ℝ) (hw : 0 < w) (hdp : 0 < dp) :
    (1 - (w ^ 2 - dp ^ 2) / (w ^ 2 + dp ^ 2)) / 2 = dp ^ 2 / (w ^ 2 + dp ^ 2) := by
  field_simp
  ring

/-- For positive real a, c and β, the quotient-rule expression for i·du/dt with u = c/a, after the right-hand sides of the amplitude equations are inserted, equals −ω₁u + (β/2)(1 − u²). -/
theorem amplitude_ratio_quotient_rule_identity (w aa cc bb : ℝ) (hw : 0 < w) (haa : 0 < aa) (hcc : 0 < cc) (hbb : 0 < bb) :
    ((-w) * cc / 2 + bb * aa / 2) / aa - cc * (w * aa / 2 + bb * cc / 2) / aa ^ 2 = (-w) * cc / aa + bb / 2 * (1 - (cc / aa) ^ 2) := by
  field_simp
  ring

/-- Away from the rotary resonance w = 2·wr, the mean of the factors 1/(w − 2·wr) and 1/(w + 2·wr) belonging to the rotor harmonics n = ±2 equals w/(w² − 4·wr²). -/
theorem second_harmonic_resonance_factors_mean (w wr : ℝ) (hw : 0 < w) (hwr : 0 < wr) (hne : w - 2 * wr ≠ 0)
    (hne1 : w ^ 2 - 4 * wr ^ 2 ≠ 0) :
    (1 / (w - 2 * wr) + 1 / (w + 2 * wr)) / 2 = w / (w ^ 2 - 4 * wr ^ 2) := by
  grind

end ContinuousWaveDecouplingOfAProton
